import Mathlib

/-!
# Steps at a reoxidised window in silicon and the correction for oxidant storage

A window is etched through a field oxide of thickness xfs on silicon. Reoxidation gives thickness ws in the window and Xs in the field. Unit thickness of new oxide consumes silicon thickness aa. Heights count upward from the initial silicon surface.

Oxidant (diffusivity D, fixed surface concentration Cₛ, N molecules per oxide volume) reacts at the interface with first-order rate constant k; A = 2D/k. In a film of thickness x, the quasi-steady concentration at depth z, relative to Cₛ, is u = 1 − 2z/p, with p = 2x + A. In scaled time θ = 2DCₛt/N, quasi-steady growth obeys dx/dθ = u(x)/A = −½∂u/∂z, so x² + Ax increases linearly.

gs is the moment 2∫₀ˣzu dz. To first order in ε = Cₛ/N, after the profile relaxes, storage of dissolved oxidant changes an initially oxidant-free film's thickness by −ε·phis, where phis = gs/p.
-/

open Real

namespace StepsAtAReoxidisedWindowIn

/-- The silicon step, the interface height −aa·(Xs − xfs) in the field minus the interface height −aa·ws in the window, equals aa·(ws + xfs − Xs). -/
theorem silicon_step_from_interface_heights (aa Xs ws xfs : ℝ) (haa : 0 < aa) (hXs : 0 < Xs) (hws : 0 < ws) (hxfs : 0 < xfs) :
    (-aa) * (Xs - xfs) - (-aa) * ws = aa * (ws + xfs - Xs) := by
  ring

/-- The top step, the height of the outer oxide surface in the field minus that in the window, equals (1 − aa)·(Xs − ws) + aa·xfs. -/
theorem top_step_from_surface_heights (aa Xs ws xfs : ℝ) (haa : 0 < aa) (hXs : 0 < Xs) (hws : 0 < ws) (hxfs : 0 < xfs) :
    Xs - aa * (Xs - xfs) - (ws - aa * ws) = (1 - aa) * (Xs - ws) + aa * xfs := by
  ring

/-- The linear-parabolic expression x² + Ax for the field minus that for the window equals the thickness gap Xs − ws times Xs + ws + A. -/
theorem growth_law_difference_factors_through_thickness_gap (A Xs ws : ℝ) (hA : 0 < A) (hXs : 0 < Xs) (hws : 0 < ws) :
    Xs ^ 2 + A * Xs - ws ^ 2 - A * ws = (Xs - ws) * (Xs + ws + A) := by
  ring

/-- For the quasi-steady profile, the scaled reaction rate u(x)/A at the interface equals 1/p = 1/(2x + A). -/
theorem quasi_steady_growth_rate_from_interface_reaction (x A p : ℝ) (hx : 0 < x) (hA : 0 < A) (ep : p = 2 * x + A) :
    (1 - 2 * x / (2 * x + A)) / A = 1 / p := by
  subst ep
  field_simp
  ring

/-- For the quasi-steady profile, the scaled diffusive flux −½∂u/∂z equals 1/p = 1/(2x + A) at every depth z. -/
theorem quasi_steady_flux_is_independent_of_depth (x z A p : ℝ) (hx : 0 < x) (hz : 0 < z) (hA : 0 < A) (ep : p = 2 * x + A) :
    (-deriv (fun z ↦ 1 - 2 * z / (2 * x + A)) z) / 2 = 1 / p := by
  subst ep
  have hder : HasDerivAt (fun z ↦ 1 - 2 * z / (2 * x + A)) _ z :=
    (((hasDerivAt_id' _).const_mul 2).div_const (2 * x + A)).const_sub 1
  rw [hder.deriv]
  ring

/-- The expression x² − 4x³/(3(2x + A)) for the moment of the quasi-steady profile equals gs = x²(2x + 3A)/(3(2x + A)). -/
theorem profile_moment_as_single_fraction (x A gs : ℝ) (hx : 0 < x) (hA : 0 < A)
    (egs : gs = x ^ 2 * (2 * x + 3 * A) / (3 * (2 * x + A))) :
    x ^ 2 - 4 * x ^ 3 / (3 * (2 * x + A)) = gs := by
  subst egs
  field_simp
  ring

/-- The moment gs divided by p = 2x + A equals phis = x²(2x + 3A)/(3(2x + A)²), the factor multiplying −ε in the thickness correction. -/
theorem storage_correction_factor_closed_form (x A gs p phis : ℝ) (hx : 0 < x) (hA : 0 < A)
    (egs : gs = x ^ 2 * (2 * x + 3 * A) / (3 * (2 * x + A))) (ep : p = 2 * x + A)
    (ephis : phis = x ^ 2 * (2 * x + 3 * A) / (3 * (2 * x + A) ^ 2)) :
    gs / p = phis := by
  subst ephis ep egs
  field_simp

end StepsAtAReoxidisedWindowIn
